import Mathlib

/-!
# Diffusion-limited growth of an oxygen precipitate in silicon

A spherical precipitate in a silicon wafer grows by collecting interstitial oxygen, which diffuses with the constant diffusion coefficient d. The silicon touching the sphere stays at the equilibrium concentration C_eq. The concentration profile around the sphere is taken as steady, and the oxygen far away as not yet depleted. In the inflow theorem, r is the radius of the sphere, p the distance from its centre, and u the oxygen concentration far from the sphere minus C_eq. In the growth theorem, t is the time since the sphere started from radius zero, and s = (C₀ − C_eq)/(C_p − C_eq), where C₀ is the initial oxygen concentration in the silicon and C_p that in the precipitate. The radius at time t is then √(2·d·s·t), for s much smaller than 1.
-/

open Real

namespace DiffusionLimitedGrowthOfAnOxygen

/-- For the excess concentration profile u(1 − r/p), the surface area of the sphere times d times the concentration gradient at the surface equals 4πdru. This is the rate at which oxygen flows into the sphere. -/
theorem steady_inflow_eq_four_pi_d_r_u (r d u : ℝ) (hr : 0 < r) (hd : 0 < d) (hu : 0 < u) :
    4 * π * r ^ 2 * d * deriv (fun p ↦ u * (1 - r / p)) r = 4 * π * d * r * u := by
  have hder : HasDerivAt (fun p ↦ u * (1 - r / p)) _ r :=
    (((hasDerivAt_const _ r).fun_div (hasDerivAt_id' _) (by positivity)).const_sub 1).const_mul u
  rw [hder.deriv]
  field_simp
  ring

/-- A precipitate whose radius follows the square-root law √(2dst) grows at a rate equal to ds divided by its current radius. -/
theorem growth_rate_eq_d_s_div_radius (d t s : ℝ) (hd : 0 < d) (ht : 0 < t) (hs : 0 < s) :
    deriv (fun t ↦ √(2 * d * s * t)) t = d * s / √(2 * d * s * t) := by
  have hder : HasDerivAt (fun t ↦ √(2 * d * s * t)) _ t :=
    ((hasDerivAt_id' _).const_mul (2 * d * s)).sqrt (by positivity)
  rw [hder.deriv]
  ring

end DiffusionLimitedGrowthOfAnOxygen
